import Mathlib

/-!
# Etching of a metal film by oxygen plasma: coverage, etch rate and peak temperature

Oxygen atoms from a plasma adsorb on the empty sites of a metal film, such as ruthenium. They desorb again or form a volatile oxide, which leaves at once. Each oxide event removes one metal atom and nn adsorbed oxygen atoms.

sj is the adsorption rate per empty site; kd and kr are the rate constants of desorption and oxide formation. tht is the occupied fraction of sites at time t, th0 its initial value, and Ks = sj + kd + nn·kr. The steady-state etch rate per site is kr·sj/Ks.

For the temperature dependence, b is 1/(k_B·T), er the activation energy of oxide formation, and de the desorption energy minus er, so that desorption has the energy er + de. vd and vr are the Arrhenius prefactors of desorption and oxide formation, kdb and krb the rate constants at b. bp is the value of b at the maximum etch rate.
-/

open Real

namespace EtchingOfAMetalFilmBy

/-- The exponential formula for the oxygen coverage at fixed temperature satisfies the site balance: its time derivative is the adsorption rate minus the losses by desorption and oxide formation. -/
theorem coverage_satisfies_site_balance (sj kd kr nn t th0 Ks tht : ℝ) (hsj : 0 < sj) (hkd : 0 < kd) (hkr : 0 < kr)
    (hnn : 0 < nn) (ht : 0 < t) (hth0 : 0 < th0) (eKs : Ks = sj + kd + nn * kr)
    (etht : tht = sj / Ks + (th0 - sj / Ks) * exp ((-Ks) * t)) :
    deriv (fun t ↦ sj / (sj + kd + nn * kr) + (th0 - sj / (sj + kd + nn * kr)) * exp ((-(sj + kd + nn * kr)) * t)) t = sj * (1 - tht) - kd * tht - nn * kr * tht := by
  subst etht eKs
  have hder : HasDerivAt (fun t ↦ sj / (sj + kd + nn * kr) + (th0 - sj / (sj + kd + nn * kr)) * exp ((-(sj + kd + nn * kr)) * t)) _ t :=
    (((hasDerivAt_id' _).const_mul (-(sj + kd + nn * kr))).exp.const_mul (th0 - sj / (sj + kd + nn * kr))).const_add (sj / (sj + kd + nn * kr))
  rw [hder.deriv]
  field_simp
  ring

/-- The derivative of the reciprocal steady-state etch rate with respect to 1/(k_B·T) is (er − de·kdb/sj)/krb. -/
theorem deriv_reciprocal_etch_rate (sj nn b er de vr vd kdb krb : ℝ) (hsj : 0 < sj) (hnn : 0 < nn) (hb : 0 < b)
    (her : 0 < er) (hde : 0 < de) (hvr : 0 < vr) (hvd : 0 < vd)
    (ekdb : kdb = vd * exp ((-(er + de)) * b)) (ekrb : krb = vr * exp ((-er) * b)) :
    deriv (fun b ↦ 1 / (vr * exp ((-er) * b) * sj / (sj + vd * exp ((-(er + de)) * b) + nn * (vr * exp ((-er) * b))))) b = (er - de * kdb / sj) / krb := by
  subst ekrb ekdb
  have hder : HasDerivAt (fun b ↦ 1 / (vr * exp ((-er) * b) * sj / (sj + vd * exp ((-(er + de)) * b) + nn * (vr * exp ((-er) * b))))) _ b :=
    (hasDerivAt_const _ 1).fun_div (((((hasDerivAt_id' _).const_mul (-er)).exp.const_mul vr).mul_const sj).fun_div (((((hasDerivAt_id' _).const_mul (-(er + de))).exp.const_mul vd).const_add sj).fun_add ((((hasDerivAt_id' _).const_mul (-er)).exp.const_mul vr).const_mul nn)) (by positivity)) (by positivity)
  rw [hder.deriv]
  field_simp
  ring

/-- The apparent activation energy, which is the negative derivative of the logarithm of the steady-state etch rate with respect to 1/(k_B·T), equals (er·sj − de·kdb)/(sj + kdb + nn·krb). -/
theorem apparent_activation_energy_of_etch_rate (sj nn b er de vr vd kdb krb : ℝ) (hsj : 0 < sj) (hnn : 0 < nn) (hb : 0 < b)
    (her : 0 < er) (hde : 0 < de) (hvr : 0 < vr) (hvd : 0 < vd)
    (ekdb : kdb = vd * exp ((-(er + de)) * b)) (ekrb : krb = vr * exp ((-er) * b)) :
    -deriv (fun b ↦ log (vr * exp ((-er) * b) * sj / (sj + vd * exp ((-(er + de)) * b) + nn * (vr * exp ((-er) * b))))) b = (er * sj - de * kdb) / (sj + kdb + nn * krb) := by
  subst ekrb ekdb
  have hder : HasDerivAt (fun b ↦ log (vr * exp ((-er) * b) * sj / (sj + vd * exp ((-(er + de)) * b) + nn * (vr * exp ((-er) * b))))) _ b :=
    (((((hasDerivAt_id' _).const_mul (-er)).exp.const_mul vr).mul_const sj).fun_div (((((hasDerivAt_id' _).const_mul (-(er + de))).exp.const_mul vd).const_add sj).fun_add ((((hasDerivAt_id' _).const_mul (-er)).exp.const_mul vr).const_mul nn)) (by positivity)).log (by positivity)
  rw [hder.deriv]
  field_simp
  ring

/-- For the peak temperature T* given by 1/(k_B·T*) = ln(vd·de/(er·sj))/(er + de), the derivative of k_B·T* with respect to ln sj is (k_B·T*)² divided by the desorption energy. -/
theorem peak_temperature_shift_with_adsorption_rate (sj er de vd bp : ℝ) (hsj : 0 < sj) (her : 0 < er) (hde : 0 < de) (hvd : 0 < vd)
    (hne : log (vd * de / (er * sj)) / (er + de) ≠ 0) (hne1 : bp ≠ 0)
    (ebp : bp = log (vd * de / (er * sj)) / (er + de)) :
    sj * deriv (fun sj ↦ 1 / (log (vd * de / (er * sj)) / (er + de))) sj = (1 / bp) ^ 2 / (er + de) := by
  subst ebp
  have hder : HasDerivAt (fun sj ↦ 1 / (log (vd * de / (er * sj)) / (er + de))) _ sj :=
    (hasDerivAt_const _ 1).fun_div ((((hasDerivAt_const _ (vd * de)).fun_div ((hasDerivAt_id' _).const_mul er) (by positivity)).log (by positivity)).div_const (er + de)) hne
  rw [hder.deriv]
  field_simp
  ring

end EtchingOfAMetalFilmBy
